import Mathlib

/-!
# Settling of a square-law source follower after a rising gate step

An n-channel source follower drives a column line of constant capacitance c1, from which a sink draws the constant bias current b1. The transistor stays in saturation with drain current k1·v²/2, where k1 is constant and v is the overdrive (gate voltage minus line voltage minus a constant threshold voltage). The line has no series resistance and no capacitive coupling to the gate. At rest the overdrive is ui = √(2·b1/k1). At time t = 0 the gate steps upward, and w0 is the overdrive just after the step. The time scale ta = c1·ui/b1 is the time in which the bias current alone would change the line voltage by ui. The settling overdrive is given by u(t) = ui·(w0 + ui·tanh(t/ta))/(ui + w0·tanh(t/ta)). The transconductance is the derivative of the drain current with respect to v. The quantities k1, b1, c1 and w0 are positive.
-/

open Real

namespace SettlingOfASquareLawSource

/-- At t = 0 the hyperbolic-tangent expression for the overdrive equals w0, the overdrive just after the gate step. -/
theorem overdrive_formula_at_time_zero_eq_initial_overdrive (k1 b1 c1 w0 : ℝ) (hk1 : 0 < k1) (hb1 : 0 < b1) (hc1 : 0 < c1) (hw0 : 0 < w0)
    (hne : √(2 * b1 / k1) + w0 * tanh (0 / (c1 * √(2 * b1 / k1) / b1)) ≠ 0) :
    √(2 * b1 / k1) * (w0 + √(2 * b1 / k1) * tanh (0 / (c1 * √(2 * b1 / k1) / b1))) / (√(2 * b1 / k1) + w0 * tanh (0 / (c1 * √(2 * b1 / k1) / b1))) = w0 := by
  simp only [Real.sinh_eq, Real.cosh_eq, Real.tanh_eq_sinh_div_cosh]
  field_simp
  ring

/-- The line capacitance c1 divided by the transconductance at the rest overdrive ui = √(2·b1/k1) equals ta/2, where ta = c1·ui/b1. -/
theorem capacitance_div_rest_transconductance_eq_half_time_scale (k1 b1 c1 ui ta : ℝ) (hk1 : 0 < k1) (hb1 : 0 < b1) (hc1 : 0 < c1)
    (hne : deriv (fun v ↦ k1 * v ^ 2 / 2) ui ≠ 0) (eui : ui = √(2 * b1 / k1))
    (eta : ta = c1 * ui / b1) :
    c1 / deriv (fun v ↦ k1 * v ^ 2 / 2) ui = ta / 2 := by
  subst eta eui
  have hder : HasDerivAt (fun v ↦ k1 * v ^ 2 / 2) _ (√(2 * b1 / k1)) :=
    (((hasDerivAt_id' _).fun_pow 2).const_mul k1).div_const 2
  rw [hder.deriv]
  grind

end SettlingOfASquareLawSource
